import Mathlib

/-!
# Current noise of a driven three-state defect relative to equilibrium

A defect hops around a ring of three states, and its present state alone sets the current through a transistor. The forward rates are k(1 + ep)/2 and the backward rates k(1 − ep)/2, so ep = 0 is equilibrium and ep = 1 is the one-way ring with rate k. The process is stationary, and the current levels are not all equal.

The noise ratio is the current noise spectrum of the driven ring divided by that of the ring with ep = 0 and the same current levels, at the same angular frequency ω. With q = ω²/k², the theorems take it in the form (9/4 + 3ep²/4 + q)(9/4 + q) / ((9/4 + 3ep²/4 − q)² + 9q), with nonzero denominator. The symbol rf stands for the expression 1 + 9(q − 1)/(4(q² + 3q + 9)).
-/

open Real

namespace CurrentNoiseOfADrivenThree

/-- At zero frequency, the noise ratio of a ring with drive ep > 0 is 3/(3 + ep²). -/
theorem zero_frequency_noise_ratio (ep : ℝ) (hep : 0 < ep) (hne : (9 / 4 + 3 * ep ^ 2 / 4 - 0) ^ 2 + 9 * 0 ≠ 0) :
    (9 / 4 + 3 * ep ^ 2 / 4 + 0) * (9 / 4 + 0) / ((9 / 4 + 3 * ep ^ 2 / 4 - 0) ^ 2 + 9 * 0) = 3 / (3 + ep ^ 2) := by
  field_simp
  ring

/-- For the one-way ring at nonzero frequency, the noise ratio equals 1 + 9(q − 1)/(4(q² + 3q + 9)). -/
theorem one_way_ring_noise_ratio (q rf : ℝ) (hq : 0 < q) (hne : (9 / 4 + 3 * 1 ^ 2 / 4 - q) ^ 2 + 9 * q ≠ 0)
    (erf : rf = 1 + 9 * (q - 1) / (4 * (q ^ 2 + 3 * q + 9))) :
    (9 / 4 + 3 * 1 ^ 2 / 4 + q) * (9 / 4 + q) / ((9 / 4 + 3 * 1 ^ 2 / 4 - q) ^ 2 + 9 * q) = rf := by
  subst erf
  field_simp
  ring

end CurrentNoiseOfADrivenThree
